import Mathlib

/-!
# Gauge freedom and dimer forces in a Ni–Al embedded-atom model

In an embedded-atom model of Ni (index 1) and Al (index 2), the energy E sums embedding terms F(n) = e + f(n−1) + k(n−1)²/2 over atoms and pair terms B·u over pairs, with coefficients e1, f1, k1, e2, f2, k2 and B11, B12, B22. Here u = exp(−x), and x = (r−r₀)/λ for separation r, bond length r₀ and decay length λ. An atom's density n sums its neighbours' contributions w1·u (Ni) or w2·u (Al).

In a Ni₂Al cluster of energy Etri, x (Ni–Ni) and y, z (Ni–Al) are such reduced separations, ux, uy, uz their u values, and na, nb (Ni), nc (Al) the densities. c1, c2, s parametrize gauge transformations.

G1, G3, G5 are −dE/dx at r₀ (λ times the outward force) for Ni–Ni, Al–Al, Al–Ni dimers in the gauge w1 = 1, f1 = f2 = 0.
-/

open Real

namespace GaugeFreedomAndDimerForcesIn

/-- The energy of the Ni₂Al cluster is unchanged when c1·n and c2·n are added to the Ni and Al embedding functions, while B11 is replaced by B11 − 2·c1·w1 and B12 by B12 − c1·w2 − c2·w1. -/
theorem trimer_energy_invariant_under_linear_embedding_shift (e1 e2 f1 f2 k1 k2 B11 B12 c1 c2 x y z w1 w2 ux uy na uz nb nc Etri : ℝ) (hw1 : 0 < w1)
    (hw2 : 0 < w2) (eux : ux = exp (-x)) (euy : uy = exp (-y)) (ena : na = w1 * ux + w2 * uy)
    (euz : uz = exp (-z)) (enb : nb = w1 * ux + w2 * uz) (enc : nc = w1 * (uy + uz))
    (eEtri : Etri = e1 + f1 * (na - 1) + k1 * (na - 1) ^ 2 / 2 + (e1 + f1 * (nb - 1) + k1 * (nb - 1) ^ 2 / 2) + (e2 + f2 * (nc - 1) + k2 * (nc - 1) ^ 2 / 2) + B11 * ux + B12 * (uy + uz)) :
    e1 + f1 * (na - 1) + k1 * (na - 1) ^ 2 / 2 + c1 * na + (e1 + f1 * (nb - 1) + k1 * (nb - 1) ^ 2 / 2 + c1 * nb) + (e2 + f2 * (nc - 1) + k2 * (nc - 1) ^ 2 / 2 + c2 * nc) + (B11 - 2 * c1 * w1) * ux + (B12 - c1 * w2 - c2 * w1) * (uy + uz) = Etri := by
  subst eEtri enc enb euz ena euy eux
  ring

/-- The energy of the Ni₂Al cluster is unchanged when all densities are multiplied by the same s > 0 and each embedding function F(n) is replaced by F(n/s). -/
theorem trimer_energy_invariant_under_density_rescaling (e1 e2 f1 f2 k1 k2 B11 B12 x y z w1 w2 s ux uy na uz nb nc Etri : ℝ) (hw1 : 0 < w1)
    (hw2 : 0 < w2) (hs : 0 < s) (eux : ux = exp (-x)) (euy : uy = exp (-y))
    (ena : na = w1 * ux + w2 * uy) (euz : uz = exp (-z)) (enb : nb = w1 * ux + w2 * uz)
    (enc : nc = w1 * (uy + uz))
    (eEtri : Etri = e1 + f1 * (na - 1) + k1 * (na - 1) ^ 2 / 2 + (e1 + f1 * (nb - 1) + k1 * (nb - 1) ^ 2 / 2) + (e2 + f2 * (nc - 1) + k2 * (nc - 1) ^ 2 / 2) + B11 * ux + B12 * (uy + uz)) :
    e1 + f1 * (s * na / s - 1) + k1 * (s * na / s - 1) ^ 2 / 2 + (e1 + f1 * (s * nb / s - 1) + k1 * (s * nb / s - 1) ^ 2 / 2) + (e2 + f2 * (s * nc / s - 1) + k2 * (s * nc / s - 1) ^ 2 / 2) + B11 * ux + B12 * (uy + uz) = Etri := by
  subst eEtri enc enb euz ena euy eux
  field_simp

/-- In the gauge w1 = 1, f1 = 0, λ times the outward force on an atom of the Ni–Ni dimer at separation r₀ equals the pair coefficient B11. -/
theorem ni_dimer_scaled_force_eq_pair_coefficient (e1 k1 B11 G1 : ℝ)
    (eG1 : G1 = -deriv (fun x ↦ 2 * (e1 + 0 * (1 * exp (-x) - 1) + k1 * (1 * exp (-x) - 1) ^ 2 / 2) + B11 * exp (-x)) 0) :
    G1 = B11 := by
  subst eG1
  have hder : HasDerivAt (fun x ↦ 2 * (e1 + 0 * (1 * exp (-x) - 1) + k1 * (1 * exp (-x) - 1) ^ 2 / 2) + B11 * exp (-x)) _ 0 :=
    (((((((hasDerivAt_id' _).fun_neg.exp.const_mul 1).sub_const 1).const_mul 0).const_add e1).fun_add ((((((hasDerivAt_id' _).fun_neg.exp.const_mul 1).sub_const 1).fun_pow 2).const_mul k1).div_const 2)).const_mul 2).fun_add ((hasDerivAt_id' _).fun_neg.exp.const_mul B11)
  rw [hder.deriv]
  norm_num

/-- In the gauge f2 = 0, λ times the outward force on an atom of the Al–Al dimer at separation r₀ equals the pair coefficient B22 plus the embedding contribution 2·k2·w2·(w2 − 1). -/
theorem al_dimer_scaled_force_eq_pair_plus_embedding (e2 k2 B22 w2 G3 : ℝ) (hw2 : 0 < w2)
    (eG3 : G3 = -deriv (fun x ↦ 2 * (e2 + 0 * (w2 * exp (-x) - 1) + k2 * (w2 * exp (-x) - 1) ^ 2 / 2) + B22 * exp (-x)) 0) :
    G3 = B22 + 2 * k2 * w2 * (w2 - 1) := by
  subst eG3
  have hder : HasDerivAt (fun x ↦ 2 * (e2 + 0 * (w2 * exp (-x) - 1) + k2 * (w2 * exp (-x) - 1) ^ 2 / 2) + B22 * exp (-x)) _ 0 :=
    (((((((hasDerivAt_id' _).fun_neg.exp.const_mul w2).sub_const 1).const_mul 0).const_add e2).fun_add ((((((hasDerivAt_id' _).fun_neg.exp.const_mul w2).sub_const 1).fun_pow 2).const_mul k2).div_const 2)).const_mul 2).fun_add ((hasDerivAt_id' _).fun_neg.exp.const_mul B22)
  rw [hder.deriv]
  simp
  ring

/-- In the gauge w1 = 1, f1 = f2 = 0, λ times the outward force on an atom of the Al–Ni dimer at separation r₀ equals the pair coefficient B12 plus the Ni embedding contribution k1·w2·(w2 − 1). -/
theorem al_ni_dimer_scaled_force_eq_pair_plus_embedding (e1 e2 k1 k2 B12 w2 G5 : ℝ) (hw2 : 0 < w2)
    (eG5 : G5 = -deriv (fun x ↦ e2 + 0 * (1 * exp (-x) - 1) + k2 * (1 * exp (-x) - 1) ^ 2 / 2 + (e1 + 0 * (w2 * exp (-x) - 1) + k1 * (w2 * exp (-x) - 1) ^ 2 / 2) + B12 * exp (-x)) 0) :
    G5 = B12 + k1 * w2 * (w2 - 1) := by
  subst eG5
  have hder : HasDerivAt (fun x ↦ e2 + 0 * (1 * exp (-x) - 1) + k2 * (1 * exp (-x) - 1) ^ 2 / 2 + (e1 + 0 * (w2 * exp (-x) - 1) + k1 * (w2 * exp (-x) - 1) ^ 2 / 2) + B12 * exp (-x)) _ 0 :=
    (((((((hasDerivAt_id' _).fun_neg.exp.const_mul 1).sub_const 1).const_mul 0).const_add e2).fun_add ((((((hasDerivAt_id' _).fun_neg.exp.const_mul 1).sub_const 1).fun_pow 2).const_mul k2).div_const 2)).fun_add ((((((hasDerivAt_id' _).fun_neg.exp.const_mul w2).sub_const 1).const_mul 0).const_add e1).fun_add ((((((hasDerivAt_id' _).fun_neg.exp.const_mul w2).sub_const 1).fun_pow 2).const_mul k1).div_const 2))).fun_add ((hasDerivAt_id' _).fun_neg.exp.const_mul B12)
  rw [hder.deriv]
  simp
  ring

end GaugeFreedomAndDimerForcesIn
